import Mathlib

/-!
# Capillary collapse of two oxide tiers clamped at both ends

Two identical oxide tiers of thickness th face each other across an initial gap g, each clamped at x = 0 and x = L. Liquid of surface tension Sg fills the gap; cc is the cosine of its contact angle. The tiers are elastic, free of built-in stress, and bend with small slopes, without stretching or inertia. Y is Young's modulus, nu the Poisson ratio and Dp = Y·th³/[12(1 − nu²)] the bending stiffness per unit width. The only load is the capillary pressure p = 2·Sg·cc/(g − 2w), taken as uniform, where w is each tier's midspan deflection towards the other. With stiffness per unit area k = p/w = 32·Y·th³/[(1 − nu²)L⁴], the tiers resist collapse if k·g²/8 > 2·Sg·cc. Lc4 is the fourth power of the limiting span. The clamped deflection profile is p·x²(L − x)²/(24·Dp); a cantilever, free at x = L, instead has p·x²(x² − 4Lx + 6L²)/(24·Dp).
-/

open Real

namespace CapillaryCollapseOfTwoOxideTiers

/-- At x = L the cantilever profile has the deflection p·L⁴/(8·Dp). -/
theorem cantilever_profile_tip_deflection (L Dp p : ℝ) (hL : 0 < L) (hDp : 0 < Dp) (hp : 0 < p) :
    p * L ^ 2 * (L ^ 2 - 4 * L * L + 6 * L ^ 2) / (24 * Dp) = p * L ^ 4 / (8 * Dp) := by
  ring

/-- The profile of the tier clamped at both ends has zero deflection at x = L. -/
theorem clamped_profile_deflection_zero_at_far_edge (L Dp p : ℝ) (hL : 0 < L) (hDp : 0 < Dp) (hp : 0 < p) :
    p * L ^ 2 * (L - L) ^ 2 / (24 * Dp) = 0 := by
  ring

/-- The slope of the clamped profile, its derivative with respect to x, is zero at x = L. -/
theorem clamped_profile_slope_zero_at_far_edge (L Dp p : ℝ) (hL : 0 < L) (hDp : 0 < Dp) (hp : 0 < p) :
    deriv (fun x ↦ p * x ^ 2 * (L - x) ^ 2 / (24 * Dp)) L = 0 := by
  have hder : HasDerivAt (fun x ↦ p * x ^ 2 * (L - x) ^ 2 / (24 * Dp)) _ L :=
    ((((hasDerivAt_id' _).fun_pow 2).const_mul p).fun_mul (((hasDerivAt_id' _).const_sub L).fun_pow 2)).div_const (24 * Dp)
  rw [hder.deriv]
  ring

/-- At midspan, x = L/2, the clamped profile has the deflection p·(L/2)⁴/(24·Dp). -/
theorem clamped_profile_midspan_deflection (L Dp p : ℝ) (hL : 0 < L) (hDp : 0 < Dp) (hp : 0 < p) :
    p * (L / 2) ^ 2 * (L - L / 2) ^ 2 / (24 * Dp) = p * (L / 2) ^ 4 / (24 * Dp) := by
  ring

/-- If the fourth power of the span is Lc4 = 2·Y·th³·g²/[(1 − nu²)·Sg·cc], the stiffness k = 32·Y·th³/[(1 − nu²)·Lc4] satisfies the threshold equality k·g²/8 = 2·Sg·cc. -/
theorem limiting_span_meets_collapse_threshold (g Y th nu Sg cc Lc4 : ℝ) (hg : 0 < g) (hY : 0 < Y) (hth : 0 < th) (hnu : 0 < nu)
    (hSg : 0 < Sg) (hcc : 0 < cc) (hne : (1 - nu ^ 2) * Sg * cc ≠ 0)
    (hne1 : (1 - nu ^ 2) * Lc4 ≠ 0)
    (eLc4 : Lc4 = 2 * Y * th ^ 3 * g ^ 2 / ((1 - nu ^ 2) * Sg * cc)) :
    32 * Y * th ^ 3 / ((1 - nu ^ 2) * Lc4) * g ^ 2 / 8 = 2 * Sg * cc := by
  subst eLc4
  grind

end CapillaryCollapseOfTwoOxideTiers
